import Mathlib

/-!
# Inverted oscillator: propagator amplitude and thermal rate factor

A particle of mass m crosses a parabolic barrier, H = p²/2m − mω²x²/2. In the theorems, w is the barrier frequency ω, hb is ħ, t is the time, and a = βħω/2π with β = 1/(k_B T), so that β = 2πa/(ħω).

The propagator has the form A(t)·exp(iS/ħ), with S the classical action, and the Schrödinger equation requires (dA/dt)/A = −(ω/2) coth ωt.

The one-way thermal flux over the barrier, obtained from the flux correlation function for 0 < a < 1, is taken as given: J = ω/(4π sin πa). The classical flux is J_cl = 1/(2πħβ), and the thermal rate factor is κ = J/J_cl.
-/

open Real

namespace InvertedOscillatorPropagatorAmplitudeAndThermal

/-- For ω > 0 and t > 0, the amplitude A(t) = 1/√(sinh ωt) has logarithmic derivative (dA/dt)/A = −(ω/2) cosh ωt / sinh ωt. -/
theorem propagator_amplitude_log_derivative (w t : ℝ) (hw : 0 < w) (ht : 0 < t) :
    deriv (fun t ↦ 1 / √(sinh (w * t))) t * √(sinh (w * t)) = (-w) / 2 * cosh (w * t) / sinh (w * t) := by
  have hder : HasDerivAt (fun t ↦ 1 / √(sinh (w * t))) _ t :=
    (hasDerivAt_const _ 1).fun_div (((hasDerivAt_id' _).const_mul w).sinh.sqrt (by positivity)) (by positivity)
  rw [hder.deriv]
  field_simp
  rw [Real.sq_sqrt (by positivity)]
  ring

/-- For positive ω, ħ and a with sin πa ≠ 0, the flux ω/(4π sin πa) multiplied by the inverse classical flux 2πħβ, with β = 2πa/(ħω), equals πa/sin πa. -/
theorem thermal_flux_over_classical_flux_eq_pi_a_div_sin (w hb a : ℝ) (hw : 0 < w) (hhb : 0 < hb) (ha : 0 < a) (hne : 4 * π * sin (π * a) ≠ 0)
    (hne1 : sin (π * a) ≠ 0) :
    w / (4 * π * sin (π * a)) * 2 * π * hb * (2 * π * a / (hb * w)) = π * a / sin (π * a) := by
  field_simp
  ring

end InvertedOscillatorPropagatorAmplitudeAndThermal
